import Mathlib

/-!
# Energy-gap law and the H/D isotope effect on radiationless decay

An electronic state decays without radiation, passing its energy to displaced harmonic stretches of one frequency ω, initially in their ground state. The surfaces and the constant coupling are isotope-independent. The golden-rule rate, smoothed over the gap and taken in Stirling's approximation, is k ∝ exp(−A)/√(ħω·Eg), with A = pp·ln(pp/ss) − pp + ss.

Here Eg is the electronic energy gap, lm the reorganisation energy, pp = Eg/ħω the gap in vibrational quanta, and ss = lm/ħω the total Huang–Rhys factor. Further, wa = ħω_H is the vibrational energy quantum with hydrogen, and rr = ω_H/ω_D is the frequency ratio of the two isotopes. Deuteration leaves Eg and lm unchanged and multiplies both pp and ss by rr, so

ln(k_H/k_D) = (ln(Eg/lm) − 1)·Eg·(rr − 1)/wa + (rr − 1)·lm/wa − ln(rr)/2.

All six variables are positive; log is the natural logarithm.
-/

open Real

namespace EnergyGapLawAndTheH

/-- For the exponent A = pp·ln(pp/ss) − pp + ss, the sum ss·∂A/∂ss + pp·∂A/∂pp equals ss·(x·ln x − x + 1), where x = pp/ss. -/
theorem gap_law_exponent_scaling_derivative (pp ss : ℝ) (hpp : 0 < pp) (hss : 0 < ss) :
    ss * deriv (fun ss ↦ pp * log (pp / ss) - pp + ss) ss + pp * deriv (fun pp ↦ pp * log (pp / ss) - pp + ss) pp = ss * (pp / ss * log (pp / ss) - pp / ss + 1) := by
  have hder1 : HasDerivAt (fun ss ↦ pp * log (pp / ss) - pp + ss) _ ss :=
    (((((hasDerivAt_const _ pp).fun_div (hasDerivAt_id' _) (by positivity)).log (by positivity)).const_mul pp).sub_const pp).fun_add (hasDerivAt_id' _)
  have hder2 : HasDerivAt (fun pp ↦ pp * log (pp / ss) - pp + ss) _ pp :=
    (((hasDerivAt_id' _).fun_mul (((hasDerivAt_id' _).div_const ss).log (by positivity))).fun_sub (hasDerivAt_id' _)).add_const ss
  rw [hder1.deriv, hder2.deriv]
  field_simp
  ring

/-- The derivative of the expression for ln(k_H/k_D) with respect to the gap Eg, at fixed lm, wa and rr, is ((rr − 1)/wa)·ln(Eg/lm). -/
theorem log_isotope_ratio_slope_in_gap (Eg lm wa rr : ℝ) (hEg : 0 < Eg) (hlm : 0 < lm) (hwa : 0 < wa) (hrr : 0 < rr) :
    deriv (fun Eg ↦ (log (Eg / lm) - 1) * Eg * (rr - 1) / wa + (rr - 1) * lm / wa - log rr / 2) Eg = (rr - 1) / wa * log (Eg / lm) := by
  have hder : HasDerivAt (fun Eg ↦ (log (Eg / lm) - 1) * Eg * (rr - 1) / wa + (rr - 1) * lm / wa - log rr / 2) _ Eg :=
    ((((((((hasDerivAt_id' _).div_const lm).log (by positivity)).sub_const 1).fun_mul (hasDerivAt_id' _)).mul_const (rr - 1)).div_const wa).add_const ((rr - 1) * lm / wa)).sub_const (log rr / 2)
  rw [hder.deriv]
  field_simp
  ring

end EnergyGapLawAndTheH
